import Mathlib

/-!
# Electron density in a semiconductor compensated by deep acceptors

A uniform semiconductor in thermal equilibrium holds fully ionised shallow donors of density s and deep acceptors of density Ns. The acceptors do not interact, and each is neutral, with ga states of equal energy, or singly negative, with gb states higher by E_T. With the Fermi level E_F, the conduction band edge E_c, the Boltzmann constant k and the temperature T, u = (E_F − E_T)/(kT) and w = (E_c − E_T)/(kT). The conduction band is nondegenerate, with electron density N_c·exp(u − w), where N_c is its effective density of states.

Leaving free carriers out of the charge balance gives the electron density a·s/(Ns − s) for Ns > s. Here a is the electron density at which half of the acceptors are negative. The relative excess of acceptors is d = (Ns − s)/s, and q is the relative rise of one doping density.
-/

open Real

namespace ElectronDensityInASemiconductorCompensated

/-- The derivative of the logarithm of the acceptor's partition sum with respect to u equals 1/(1 + (ga/gb)·exp(−u)), the fraction of acceptors that are negative. -/
theorem negative_fraction_from_log_partition_sum (u ga gb : ℝ) (hu : 0 < u) (hga : 0 < ga) (hgb : 0 < gb) :
    deriv (fun u ↦ log (ga + gb * exp u)) u = 1 / (1 + ga / gb * exp (-u)) := by
  have hder : HasDerivAt (fun u ↦ log (ga + gb * exp u)) _ u :=
    (((hasDerivAt_id' _).exp.const_mul gb).const_add ga).log (by positivity)
  rw [hder.deriv]
  simp only [Real.exp_add, Real.exp_sub, Real.exp_neg]
  field_simp
  ring

/-- The negative fraction equals the electron density divided by the sum of this density and its value at half filling. Both densities are expressed in units of N_c. -/
theorem negative_fraction_in_terms_of_electron_density (u w ga gb : ℝ) (hu : 0 < u) (hw : 0 < w) (hga : 0 < ga) (hgb : 0 < gb) :
    1 / (1 + ga / gb * exp (-u)) = exp (u - w) / (exp (u - w) + ga / gb * exp (-w)) := by
  simp only [Real.exp_add, Real.exp_sub, Real.exp_neg]
  field_simp

/-- The logarithmic derivative of the electron density a·s/(Ns − s) with respect to the logarithm of the donor density is Ns/(Ns − s), at fixed a and acceptor density. -/
theorem logarithmic_response_to_donor_density (a s Ns : ℝ) (ha : 0 < a) (hs : 0 < s) (hNs : 0 < Ns) (hne : Ns - s ≠ 0) :
    deriv (fun s ↦ log (a * s / (Ns - s))) s * s = Ns / (Ns - s) := by
  have hder : HasDerivAt (fun s ↦ log (a * s / (Ns - s))) _ s :=
    (((hasDerivAt_id' _).const_mul a).fun_div ((hasDerivAt_id' _).const_sub Ns) hne).log (by positivity)
  rw [hder.deriv]
  field_simp
  ring

/-- The logarithmic derivative of the electron density a·s/(Ns − s) with respect to the logarithm of the acceptor density is −Ns/(Ns − s), at fixed a and donor density. -/
theorem logarithmic_response_to_acceptor_density (a s Ns : ℝ) (ha : 0 < a) (hs : 0 < s) (hNs : 0 < Ns) (hne : Ns - s ≠ 0) :
    deriv (fun Ns ↦ log (a * s / (Ns - s))) Ns * Ns = (-Ns) / (Ns - s) := by
  have hder : HasDerivAt (fun Ns ↦ log (a * s / (Ns - s))) _ Ns :=
    ((hasDerivAt_const _ (a * s)).fun_div ((hasDerivAt_id' _).sub_const s) hne).log (by positivity)
  rw [hder.deriv]
  field_simp
  ring

/-- When the donor density rises by the factor 1 + q at fixed acceptor density, the expression for the electron density is multiplied by (1 + q)·d/(d − q). -/
theorem electron_density_factor_for_donor_rise (a s d q : ℝ) (ha : 0 < a) (hs : 0 < s) (hd : 0 < d) (hq : 0 < q)
    (hne : a * s / (s * (1 + d) - s) ≠ 0) (hne1 : s * (1 + d) - s * (1 + q) ≠ 0)
    (hne2 : s * (1 + d) - s ≠ 0) (hne3 : d - q ≠ 0) :
    a * s * (1 + q) / (s * (1 + d) - s * (1 + q)) / (a * s / (s * (1 + d) - s)) = (1 + q) * d / (d - q) := by
  grind

/-- When the acceptor density rises by the factor 1 + q at fixed donor density, the expression for the electron density is multiplied by d/(d + q + d·q). -/
theorem electron_density_factor_for_acceptor_rise (a s d q : ℝ) (ha : 0 < a) (hs : 0 < s) (hd : 0 < d) (hq : 0 < q)
    (hne : a * s / (s * (1 + d) - s) ≠ 0) (hne1 : s * (1 + d) * (1 + q) - s ≠ 0)
    (hne2 : s * (1 + d) - s ≠ 0) :
    a * s / (s * (1 + d) * (1 + q) - s) / (a * s / (s * (1 + d) - s)) = d / (d + q + d * q) := by
  grind

end ElectronDensityInASemiconductorCompensated
